import Mathlib

/-!
# The second-order coalescence coefficient of a particle pair

In atomic units, two particles (masses m1, m2, reduced mass μ, charges q1, q2, momentum components p1, p2) at separation r interact through γ/(μr)+v₀+…. Rc is the distance of their centre of mass from a unit point charge.

The wavefunction, assumed expandable in powers of r, has leading partial wave rˡf(1+a₁r+a₂r²+…) with angular momentum l. The Schrödinger equation yields a₂ = [γ²/(l+1)−μD]/(2l+3), taken as given here. D = (E−H′)f/f, where E is the total energy and H′ the Hamiltonian with the pair fused, including v₀.

Two electrons have μ=γ=1/2. A one-electron ion with clamped nucleus of charge Z has μ=1, γ=−Z, D=E. In model jellium, two electrons with relative momentum k and Hulthén repulsion of inverse screening length lam have D=k²+lam/2; aS and aT are their singlet and triplet a₂.
-/

open Real

namespace TheSecondOrderCoalescenceCoefficientOf

/-- For positive masses and positive momentum components along one axis, the kinetic energy of the pair equals that of the total momentum p1+p2 with mass m1+m2 plus that of the relative momentum (m2·p1−m1·p2)/(m1+m2) with the reduced mass. -/
theorem kinetic_energy_splits_into_centre_of_mass_and_relative_parts (m1 m2 p1 p2 : ℝ) (hm1 : 0 < m1) (hm2 : 0 < m2) (hp1 : 0 < p1) (hp2 : 0 < p2) :
    p1 ^ 2 / (2 * m1) + p2 ^ 2 / (2 * m2) = (p1 + p2) ^ 2 / (2 * (m1 + m2)) + ((m2 * p1 - m1 * p2) / (m1 + m2)) ^ 2 / (2 * m1 * m2 / (m1 + m2)) := by
  field_simp
  ring

/-- For two positive charges on a line through a unit point charge, with Rc > 0, the derivative of their energy in its potential with respect to r at r = 0 is (q1·m2−q2·m1)/(m1+m2) times the derivative of 1/Rc with respect to Rc. -/
theorem dipole_coefficient_of_collinear_pair_in_coulomb_potential (Rc m1 m2 q1 q2 : ℝ) (hRc : 0 < Rc) (hm1 : 0 < m1) (hm2 : 0 < m2) (hq1 : 0 < q1)
    (hq2 : 0 < q2) (hne : Rc + m2 * 0 / (m1 + m2) ≠ 0) (hne1 : Rc - m1 * 0 / (m1 + m2) ≠ 0) :
    deriv (fun r ↦ q1 / (Rc + m2 * r / (m1 + m2)) + q2 / (Rc - m1 * r / (m1 + m2))) 0 = (q1 * m2 - q2 * m1) / (m1 + m2) * deriv (fun Rc ↦ 1 / Rc) Rc := by
  have hder1 : HasDerivAt (fun r ↦ q1 / (Rc + m2 * r / (m1 + m2)) + q2 / (Rc - m1 * r / (m1 + m2))) _ 0 :=
    ((hasDerivAt_const _ q1).fun_div ((((hasDerivAt_id' _).const_mul m2).div_const (m1 + m2)).const_add Rc) (by positivity)).fun_add ((hasDerivAt_const _ q2).fun_div ((((hasDerivAt_id' _).const_mul m1).div_const (m1 + m2)).const_sub Rc) (by positivity))
  have hder2 : HasDerivAt (fun Rc ↦ 1 / Rc) _ Rc :=
    (hasDerivAt_const _ 1).fun_div (hasDerivAt_id' _) (by positivity)
  rw [hder1.deriv, hder2.deriv]
  ring

/-- The factor n(n+1)−l(l+1), which the Laplacian produces on rⁿ times a spherical harmonic of angular momentum l, equals 2(2l+3) at n = l+2. -/
theorem radial_minus_centrifugal_factor_at_second_order (l : ℝ) :
    (l + 2) * (l + 3) - l * (l + 1) = 2 * (2 * l + 3) := by
  ring

/-- For two electrons in a singlet with l = 0 and D > 0, the formula for a₂ reduces to 1/12 − D/6. -/
theorem a2_of_singlet_electron_pair (D : ℝ) (hD : 0 < D) :
    ((1 / 2) ^ 2 / (0 + 1) - 1 / 2 * D) / (2 * 0 + 3) = 1 / 12 - D / 6 := by
  ring

/-- For two electrons in a triplet with l = 1 and D > 0, the formula for a₂ reduces to 1/40 − D/10. -/
theorem a2_of_triplet_electron_pair (D : ℝ) (hD : 0 < D) :
    ((1 / 2) ^ 2 / (1 + 1) - 1 / 2 * D) / (2 * 1 + 3) = 1 / 40 - D / 10 := by
  ring

/-- For the 2s state of a one-electron ion, with l = 0 and E = −Z²/8, the formula for a₂ gives 3Z²/8. -/
theorem a2_of_hydrogenic_2s_state (Z : ℝ) (hZ : 0 < Z) :
    ((-Z) ^ 2 / (0 + 1) - 1 * ((-Z ^ 2) / 8)) / (2 * 0 + 3) = 3 * Z ^ 2 / 8 := by
  ring

/-- With l = 0 and D = k² + lam/2, the formula for a₂ gives the singlet coefficient aS = (1−lam)/12 − k²/6. -/
theorem a2_of_screened_singlet_in_jellium (k lam aS : ℝ) (hk : 0 < k) (hlam : 0 < lam)
    (eaS : aS = ((1 / 2) ^ 2 / (0 + 1) - 1 / 2 * (k ^ 2 + lam / 2)) / (2 * 0 + 3)) :
    aS = (1 - lam) / 12 - k ^ 2 / 6 := by
  subst eaS
  ring

/-- With l = 1 and D = k² + lam/2, the formula for a₂ gives the triplet coefficient aT = (1−2·lam)/40 − k²/10. -/
theorem a2_of_screened_triplet_in_jellium (k lam aT : ℝ) (hk : 0 < k) (hlam : 0 < lam)
    (eaT : aT = ((1 / 2) ^ 2 / (1 + 1) - 1 / 2 * (k ^ 2 + lam / 2)) / (2 * 1 + 3)) :
    aT = (1 - 2 * lam) / 40 - k ^ 2 / 10 := by
  subst eaT
  ring

/-- At relative momentum k = 1/√2, the formula for the singlet coefficient in jellium gives −lam/12. -/
theorem a2_of_screened_singlet_at_momentum_one_over_sqrt_two (lam : ℝ) (hlam : 0 < lam) :
    ((1 / 2) ^ 2 / (0 + 1) - 1 / 2 * ((1 / √2) ^ 2 + lam / 2)) / (2 * 0 + 3) = (-lam) / 12 := by
  simp
  ring

end TheSecondOrderCoalescenceCoefficientOf
